import Mathlib

/-!
# Electric field in a leaking film charged at constant current

A flat, uniform film on a metal target collects positive charge from a plasma while the target is driven negative. The film conducts weakly and holds no volume charge. The particle current to its surface and the sheath field at its surface are constant during the pulse.

The time since the start of the pulse is t. Jp is the net charge delivered to the film surface by particles, per unit area and time. k is the conductivity of the film and ep its absolute permittivity (relative permittivity times ε₀). E0 is the field in the film at the start of the pulse, and El is the field in the film at time t. Fields are positive when they point towards the metal.
-/

open Real

namespace ElectricFieldInALeakingFilm

/-- The film field E(t) = Jp/k − (Jp/k − E0)·exp(−k·t/ep) satisfies the charging equation ep·dE/dt + k·E = Jp at every time t > 0. -/
theorem leaking_film_field_satisfies_charging_equation (t Jp k ep E0 El : ℝ) (ht : 0 < t) (hJp : 0 < Jp) (hk : 0 < k) (hep : 0 < ep)
    (hE0 : 0 < E0) (eEl : El = Jp / k - (Jp / k - E0) * exp ((-k) * t / ep)) :
    ep * deriv (fun t ↦ Jp / k - (Jp / k - E0) * exp ((-k) * t / ep)) t + k * El = Jp := by
  subst eEl
  have hder : HasDerivAt (fun t ↦ Jp / k - (Jp / k - E0) * exp ((-k) * t / ep)) _ t :=
    ((((hasDerivAt_id' _).const_mul (-k)).div_const ep).exp.const_mul (Jp / k - E0)).const_sub (Jp / k)
  rw [hder.deriv]
  field_simp
  ring

/-- At t = 0 the expression Jp/k − (Jp/k − E0)·exp(−k·t/ep) for the film field equals the starting field E0. -/
theorem leaking_film_field_at_time_zero (Jp k ep E0 : ℝ) (hJp : 0 < Jp) (hk : 0 < k) (hep : 0 < ep) (hE0 : 0 < E0) :
    Jp / k - (Jp / k - E0) * exp ((-k) * 0 / ep) = E0 := by
  norm_num

end ElectricFieldInALeakingFilm
